import Mathlib

/-!
# Junction temperature of a chip package with two heat paths

A chip package on a circuit board releases the heating power p at its junction, which has the temperature tj. The heat leaves by two parallel paths: through the package top to air at temperature t1, and through the board to air at temperature t2. The total thermal resistance from junction to air is a for the top path and b for the board path, and d is a resistance added in series on the board path. The state is steady, the resistances do not depend on temperature or power, and no heat flows between the two paths. With both paths ending in air at the same temperature, the thermal resistance from junction to air is a·b/(a + b), and the board path carries the fraction a/(a + b) of the power, the top path b/(a + b).
-/

open Real

namespace JunctionTemperatureOfAChipPackage

/-- If the junction temperature is p·a·b/(a + b) plus the weighted mean (b·t1 + a·t2)/(a + b) of the two air temperatures, then the heat flows through the top path and the board path add up to the power p. -/
theorem heat_flows_sum_to_power_at_junction_temperature (a b p t1 t2 tj : ℝ) (ha : 0 < a) (hb : 0 < b) (hp : 0 < p) (ht1 : 0 < t1) (ht2 : 0 < t2)
    (etj : tj = p * a * b / (a + b) + (b * t1 + a * t2) / (a + b)) :
    (tj - t1) / a + (tj - t2) / b = p := by
  subst etj
  field_simp
  ring

/-- Adding a resistance d to the board path raises the junction-to-air resistance by d times the board path's power fraction before the change times its power fraction after it. -/
theorem junction_to_air_resistance_increase_of_added_board_resistance (a b d : ℝ) (ha : 0 < a) (hb : 0 < b) (hd : 0 < d) :
    a * (b + d) / (a + b + d) - a * b / (a + b) = a / (a + b) * (a / (a + b + d)) * d := by
  field_simp
  ring

/-- The derivative of the junction-to-air resistance with respect to the board path resistance b is the square of the board path's power fraction. -/
theorem deriv_junction_to_air_resistance_board_path (a b : ℝ) (ha : 0 < a) (hb : 0 < b) :
    deriv (fun b ↦ a * b / (a + b)) b = (a / (a + b)) ^ 2 := by
  have hder : HasDerivAt (fun b ↦ a * b / (a + b)) _ b :=
    ((hasDerivAt_id' _).const_mul a).fun_div ((hasDerivAt_id' _).const_add a) (by positivity)
  rw [hder.deriv]
  field_simp
  ring

/-- The derivative of the junction-to-air resistance with respect to the top path resistance a is the square of the top path's power fraction. -/
theorem deriv_junction_to_air_resistance_top_path (a b : ℝ) (ha : 0 < a) (hb : 0 < b) :
    deriv (fun a ↦ a * b / (a + b)) a = (b / (a + b)) ^ 2 := by
  have hder : HasDerivAt (fun a ↦ a * b / (a + b)) _ a :=
    ((hasDerivAt_id' _).mul_const b).fun_div ((hasDerivAt_id' _).add_const b) (by positivity)
  rw [hder.deriv]
  field_simp
  ring

/-- The junction's temperature rise above the air at t1, written out in terms of p, t1 and t2 and divided by a, gives the heat flow through the top path: its share b·p/(a + b) of the power plus (t2 − t1)/(a + b). -/
theorem top_path_heat_flow_with_two_air_temperatures (a b p t1 t2 : ℝ) (ha : 0 < a) (hb : 0 < b) (hp : 0 < p) (ht1 : 0 < t1) (ht2 : 0 < t2) :
    (a * b * p / (a + b) + a * (t2 - t1) / (a + b)) / a = b * p / (a + b) + (t2 - t1) / (a + b) := by
  field_simp

end JunctionTemperatureOfAChipPackage
